import Mathlib

/-!
# Tunnelling through an oxide barrier that shrinks with temperature

Electrons tunnel from a parabolic semiconductor band of mass m1 through a triangular oxide barrier at fixed field Fs; q1, hs, k1 are the elementary charge, ħ and Boltzmann's constant. At normal energy w above the Fermi level, the WKB transmission obeys ln D = −b1·(p0−w)^(3/2)/Fs, with barrier height p0 and b1 = 4√(2·oxide band mass)/(3·q1·hs). Where temperature Ts appears, the barrier height is instead φ = p0−a1·Ts, with p0 its zero-temperature intercept. The Fowler–Nordheim current density J contains the prefactor 1/φ; its Arrhenius energy is k1·Ts²·∂(ln J)/∂Ts. For lifetimes, only the tunnelling exponent is kept, ln J is linearised in temperature with slope g1, and the oxide breaks down after a fixed charge per area. R is the lifetime at use temperature Tz, extrapolated along an Arrhenius line through temperatures Ta and Tb, divided by the model's lifetime.
-/

open Real

namespace TunnellingThroughAnOxideBarrierThat

/-- At the Fermi level (w = 0), the derivative of ln D with respect to the normal energy is 1/d, where d = 2·Fs/(3·b1·√p0). -/
theorem log_transmission_slope_at_fermi_level (b1 Fs p0 : ℝ) (hb1 : 0 < b1) (hFs : 0 < Fs) (hp0 : 0 < p0) :
    deriv (fun w ↦ (-b1) * (√(p0 - w)) ^ 3 / Fs) 0 = 1 / (2 * Fs / (3 * b1 * √p0)) := by
  have hder : HasDerivAt (fun w ↦ (-b1) * (√(p0 - w)) ^ 3 / Fs) _ 0 :=
    (((((hasDerivAt_id' _).const_sub p0).sqrt (by positivity)).fun_pow 3).const_mul (-b1)).div_const Fs
  rw [hder.deriv]
  grind

/-- The spin factor 2, the charge q1 and the factor 2π·m1 from the parallel momenta, divided by (2π·hs)³, combine into the prefactor q1·m1/(2π²·hs³) of the current integral. -/
theorem current_integral_prefactor (m1 q1 hs : ℝ) (hm1 : 0 < m1) (hq1 : 0 < q1) (hhs : 0 < hs) :
    2 * q1 * 2 * π * m1 / (2 * π * hs) ^ 3 = q1 * m1 / (2 * π ^ 2 * hs ^ 3) := by
  field_simp

/-- The factor 1/φ of the current, with φ = p0 − a1·Ts, contributes k1·Ts²·d(−ln φ)/dTs = a1·k1·Ts²/φ to the Arrhenius energy. -/
theorem arrhenius_energy_of_inverse_barrier_prefactor (k1 a1 Ts p0 : ℝ) (hk1 : 0 < k1) (ha1 : 0 < a1) (hTs : 0 < Ts) (hp0 : 0 < p0)
    (hne : p0 - a1 * Ts ≠ 0) :
    k1 * Ts ^ 2 * deriv (fun Ts ↦ -log (p0 - a1 * Ts)) Ts = a1 * k1 * Ts ^ 2 / (p0 - a1 * Ts) := by
  have hder : HasDerivAt (fun Ts ↦ -log (p0 - a1 * Ts)) _ Ts :=
    ((((hasDerivAt_id' _).const_mul a1).const_sub p0).log hne).fun_neg
  rw [hder.deriv]
  ring

/-- With ln J linear in temperature, the expression for ln R, the change of ln J from Ta to Tz minus the change predicted by the Arrhenius line through Ta and Tb, equals g1·(Ta − Tz)·(Tb − Tz)/Tz. -/
theorem linearised_log_lifetime_extrapolation_error (g1 Ta Tb Tz : ℝ) (hg1 : 0 < g1) (hTa : 0 < Ta) (hTb : 0 < Tb) (hTz : 0 < Tz)
    (hne : Tb - Ta ≠ 0) :
    g1 * (Tz - Ta) + Ta * Tb / (Tb - Ta) * (g1 * Tb - g1 * Ta) * (1 / Tz - 1 / Ta) = g1 * (Ta - Tz) * (Tb - Tz) / Tz := by
  field_simp
  ring

end TunnellingThroughAnOxideBarrierThat
